import Mathlib

/-!
# Apparent emissivity of a wafer facing a cold mirror

An opaque wafer at uniform temperature faces a parallel, non-emitting plate. Both are unbounded, the gap is transparent, and reflections add in intensity. At one wavelength, ep is the wafer's emissivity, 1−ep its reflectance, and Rs the plate's reflectance. For specular, isotropic surfaces, the steady radiances J leaving the wafer and G returning obey J = ep·B + (1−ep)·G and G = Rs·J, where B is the black-body radiance at the wafer's temperature. The apparent emissivity J/B is then ep/(1−Rs·(1−ep)).

In a model with two channels (directions or polarisations), a specular wafer has reflectances r1 and r2, and the plate transfers a fraction m of what it reflects into the other channel. One minus the apparent emissivity of channel 1 is then

(1−Rs)·r1·(1−Rs·r2·(1−2m)) / (1−Rs·(1−m)·(r1+r2)+Rs²·r1·r2·(1−2m)).

The theorems take these expressions as given; hne and hne1 say that denominators are nonzero.
-/

open Real

namespace ApparentEmissivityOfAWaferFacing

/-- With the two-stream expressions for J and G, the wafer's net loss ep·(B−G) equals the radiance (1−Rs)·J absorbed by the plate, both in units of B. -/
theorem wafer_net_loss_eq_plate_absorption (ep Rs : ℝ) (hep : 0 < ep) (hRs : 0 < Rs) (hne : 1 - Rs * (1 - ep) ≠ 0) :
    ep * (1 - Rs * ep / (1 - Rs * (1 - ep))) = ep * (1 - Rs) / (1 - Rs * (1 - ep)) := by
  field_simp
  ring

/-- The apparent emissivity differs from 1 by the product of the wafer's reflectance 1−ep and the plate's absorptance 1−Rs, divided by 1−Rs·(1−ep). -/
theorem one_sub_apparent_emissivity (ep Rs : ℝ) (hep : 0 < ep) (hRs : 0 < Rs) (hne : 1 - Rs * (1 - ep) ≠ 0) :
    1 - ep / (1 - Rs * (1 - ep)) = (1 - ep) * (1 - Rs) / (1 - Rs * (1 - ep)) := by
  field_simp
  ring

/-- The reciprocal of the apparent emissivity, minus 1, equals the plate's absorptance 1−Rs times 1/ep−1. -/
theorem departure_from_blackness_scaled_by_plate_absorptance (ep Rs : ℝ) (hep : 0 < ep) (hRs : 0 < Rs) :
    (1 - Rs * (1 - ep)) / ep - 1 = (1 - Rs) * (1 / ep - 1) := by
  field_simp
  ring

/-- At fixed plate reflectance, ep times the derivative of the logarithm of the apparent emissivity with respect to ep equals (1−Rs)/(1−Rs·(1−ep)). -/
theorem relative_sensitivity_to_wafer_emissivity (ep Rs : ℝ) (hep : 0 < ep) (hRs : 0 < Rs) (hne : 1 - Rs * (1 - ep) ≠ 0) :
    ep * deriv (fun ep ↦ log (ep / (1 - Rs * (1 - ep)))) ep = (1 - Rs) / (1 - Rs * (1 - ep)) := by
  have hder : HasDerivAt (fun ep ↦ log (ep / (1 - Rs * (1 - ep)))) _ ep :=
    ((hasDerivAt_id' _).fun_div ((((hasDerivAt_id' _).const_sub 1).const_mul Rs).const_sub 1) hne).log (by positivity)
  rw [hder.deriv]
  field_simp
  ring

/-- At fixed wafer emissivity, the derivative of the logarithm of the apparent emissivity with respect to the plate's reflectance Rs equals (1−ep)/(1−Rs·(1−ep)). -/
theorem deriv_log_apparent_emissivity_wrt_plate_reflectance (ep Rs : ℝ) (hep : 0 < ep) (hRs : 0 < Rs) (hne : 1 - Rs * (1 - ep) ≠ 0) :
    deriv (fun Rs ↦ log (ep / (1 - Rs * (1 - ep)))) Rs = (1 - ep) / (1 - Rs * (1 - ep)) := by
  have hder : HasDerivAt (fun Rs ↦ log (ep / (1 - Rs * (1 - ep)))) _ Rs :=
    ((hasDerivAt_const _ ep).fun_div (((hasDerivAt_id' _).mul_const (1 - ep)).const_sub 1) hne).log (by positivity)
  rw [hder.deriv]
  field_simp
  ring

/-- Without mixing (m = 0), the two-channel expression for one minus the apparent emissivity of channel 1 reduces to the single-channel form (1−Rs)·r1/(1−Rs·r1). -/
theorem two_channel_deficit_without_mixing (Rs r1 r2 : ℝ) (hRs : 0 < Rs) (hr1 : 0 < r1) (hr2 : 0 < r2)
    (hne : 1 - Rs * (1 - 0) * (r1 + r2) + Rs ^ 2 * r1 * r2 * (1 - 2 * 0) ≠ 0)
    (hne1 : 1 - Rs * r1 ≠ 0) :
    (1 - Rs) * r1 * (1 - Rs * r2 * (1 - 2 * 0)) / (1 - Rs * (1 - 0) * (r1 + r2) + Rs ^ 2 * r1 * r2 * (1 - 2 * 0)) = (1 - Rs) * r1 / (1 - Rs * r1) := by
  field_simp
  ring

/-- At complete mixing (m = 1/2), the two-channel expression for one minus the apparent emissivity of channel 1 reduces to (1−Rs)·r1/(1−Rs·(r1+r2)/2). The numerator contains the wafer's reflectance in channel 1, and the denominator its mean reflectance over both channels. -/
theorem two_channel_deficit_at_complete_mixing (Rs r1 r2 : ℝ) (hRs : 0 < Rs) (hr1 : 0 < r1) (hr2 : 0 < r2)
    (hne : 1 - Rs * (1 - 1 / 2) * (r1 + r2) + Rs ^ 2 * r1 * r2 * (1 - 2 * (1 / 2)) ≠ 0)
    (hne1 : 1 - Rs * (r1 + r2) / 2 ≠ 0) :
    (1 - Rs) * r1 * (1 - Rs * r2 * (1 - 2 * (1 / 2))) / (1 - Rs * (1 - 1 / 2) * (r1 + r2) + Rs ^ 2 * r1 * r2 * (1 - 2 * (1 / 2))) = (1 - Rs) * r1 / (1 - Rs * (r1 + r2) / 2) := by
  ring

end ApparentEmissivityOfAWaferFacing
